import Mathlib

/-!
# Pair fractions of an adsorbed layer in the quasi-chemical approximation

Particles adsorb uniformly on a lattice of equivalent sites, each holding at most one. Two particles on neighbouring sites add an energy w. The coverage is t, and et is the pair Boltzmann factor exp(−w/kT), with k the Boltzmann constant and T the temperature. A bond links two neighbouring sites; y is the probability that a specified end is occupied and the other empty, half the fraction of mixed bonds. Counting bond ends gives the fraction t − y of doubly occupied bonds and 1 − t − y of empty bonds.

The quasi-chemical approximation treats bonds as independent and leads to (t − y)(1 − t − y) = et·y². The square root of this quadratic's discriminant is b = √(1 − 4t(1 − t)(1 − et)), and the physical root is y = 2t(1 − t)/(1 + b). Both theorems assume these expressions for b and y.
-/

open Real

namespace PairFractionsOfAnAdsorbedLayer

/-- With the quasi-chemical value of y, the fraction t − y of bonds with both ends occupied equals t(b − 1 + 2t)/(1 + b). -/
theorem doubly_occupied_bond_fraction (t et b y : ℝ) (ht : 0 < t) (het : 0 < et) (hne : 1 + b ≠ 0)
    (eb : b = √(1 - 4 * t * (1 - t) * (1 - et))) (ey : y = 2 * t * (1 - t) / (1 + b)) :
    t - y = t * (b - 1 + 2 * t) / (1 + b) := by
  subst ey eb
  field_simp
  ring

/-- With the quasi-chemical value of y, the fraction 1 − t − y of bonds with both ends empty equals (1 − t)(b + 1 − 2t)/(1 + b). -/
theorem empty_bond_fraction (t et b y : ℝ) (ht : 0 < t) (het : 0 < et) (hne : 1 + b ≠ 0)
    (eb : b = √(1 - 4 * t * (1 - t) * (1 - et))) (ey : y = 2 * t * (1 - t) / (1 + b)) :
    1 - t - y = (1 - t) * (b + 1 - 2 * t) / (1 + b) := by
  subst ey eb
  field_simp
  ring

end PairFractionsOfAnAdsorbedLayer
